import Mathlib

/-!
# The WKB barrier integral for tunnel splitting in a quartic double well

A particle of mass m moves in V(x) = V₀(1 − x²/a²)², with well frequency ω given by mω² = 8V₀/a² and V₀ ≫ ħω. The WKB splitting of the lowest doublet is proportional to exp(−K), where K = ∫ √(2m(V − E))/ħ dx between the inner turning points at E = ħω/2. With y = x/a and u = E/V₀, K = (4V₀/(ħω)) J(u), where J(u) = ∫ √((1 − y²)² − u) dy between those points. The small-u approximation J ≈ 4/3 − (u/4)(1 + ln(64/u)) is taken as given.

The variable s is S₀/ħ, where S₀ = 16V₀/(3ω) is the imaginary-time action of one barrier crossing (the kink). Thus 3s/16 is V₀/(ħω), and 8/(3s) is u. In the theorems, log is the natural logarithm.
-/

open Real

namespace TheWkbBarrierIntegralForTunnel

/-- For u = E/V₀ > 0, the approximate barrier integral 4/3 − (u/4)(1 + ln(64/u)) has derivative −¼ ln(64/u) with respect to u. -/
theorem deriv_approx_barrier_integral (u : ℝ) (hu : 0 < u) :
    deriv (fun u ↦ 4 / 3 - u / 4 * (1 + log (64 / u))) u = (-log (64 / u)) / 4 := by
  have hder : HasDerivAt (fun u ↦ 4 / 3 - u / 4 * (1 + log (64 / u))) _ u :=
    (((hasDerivAt_id' _).div_const 4).fun_mul ((((hasDerivAt_const _ 64).fun_div (hasDerivAt_id' _) (by positivity)).log (by positivity)).const_add 1)).const_sub (4 / 3)
  rw [hder.deriv]
  field_simp
  ring

/-- For s = S₀/ħ > 0, the WKB exponent (4V₀/(ħω)) J, with J replaced by its small-u approximation at u = 8/(3s), equals s − ½(1 + ln(24s)). -/
theorem approx_wkb_exponent_in_terms_of_kink_action (s : ℝ) (hs : 0 < s) :
    4 * (3 * s / 16) * (4 / 3 - 8 / (3 * s) / 4 * (1 + log (64 / (8 / (3 * s))))) = s - (1 + log (24 * s)) / 2 := by
  field_simp
  ring

end TheWkbBarrierIntegralForTunnel
